import Mathlib

/-!
# Self-interstitial back-pressure on silicide growth

A metal dissolved in silicon precipitates as a silicide that binds y silicon atoms per metal atom. The precipitate volume per metal atom is vP, and the silicon lattice has volume vS per atom. Strain and interface curvature are neglected, so the misfit is relieved by ejecting ej silicon atoms per metal atom as self-interstitials. The cell is closed, uniform and free of sinks, and both solutes are ideal and dilute.

Supersaturations are concentrations divided by their equilibrium values, C_M for the metal and C_I for the self-interstitials, and rr = C_M/C_I. The precipitated metal per volume, in units of C_M, is w. The self-interstitial supersaturation is z at w = 0 and z + ej·rr·w after precipitation. The metal supersaturation in the state where a derivative is taken is sM.
-/

open Real

namespace SelfInterstitialBackPressureOnSilicide

/-- The number of silicon atoms ejected per metal atom, vP/vS − y, equals y times the volume misfit (vP − y·vS)/(y·vS). -/
theorem ejected_silicon_eq_bound_silicon_mul_misfit (vP vS y : ℝ) (hvP : 0 < vP) (hvS : 0 < vS) (hy : 0 < y) :
    vP / vS - y = y * (vP - y * vS) / (y * vS) := by
  field_simp

/-- The derivative of the cell's Gibbs energy per volume, in units of C_M·kT and up to a constant, with respect to the precipitated metal w is ej·log z − log sM at w = 0. -/
theorem deriv_gibbs_energy_at_zero_precipitation (sM ej z rr : ℝ) (hsM : 0 < sM) (hej : 0 < ej) (hz : 0 < z) (hrr : 0 < rr) :
    deriv (fun w ↦ (sM - w) * (log (sM - w) - 1) + (z + ej * rr * w) * (log (z + ej * rr * w) - 1) / rr) 0 = ej * log z - log sM := by
  have hder : HasDerivAt (fun w ↦ (sM - w) * (log (sM - w) - 1) + (z + ej * rr * w) * (log (z + ej * rr * w) - 1) / rr) _ 0 :=
    (((hasDerivAt_id' _).const_sub sM).fun_mul ((((hasDerivAt_id' _).const_sub sM).log (by positivity)).sub_const 1)).fun_add (((((hasDerivAt_id' _).const_mul (ej * rr)).const_add z).fun_mul (((((hasDerivAt_id' _).const_mul (ej * rr)).const_add z).log (by positivity)).sub_const 1)).div_const rr)
  rw [hder.deriv]
  grind

/-- The driving force for precipitation in units of kT, log sM − ej·log(z + ej·rr·w), is differentiated with respect to ej at fixed sM, z, w and rr. The result is minus the logarithm of the self-interstitial supersaturation, minus ej·rr·w divided by that supersaturation. -/
theorem deriv_driving_force_wrt_ejected_silicon (sM ej z w rr : ℝ) (hsM : 0 < sM) (hej : 0 < ej) (hz : 0 < z) (hw : 0 < w) (hrr : 0 < rr) :
    deriv (fun ej ↦ log sM - ej * log (z + ej * rr * w)) ej = (-log (z + ej * rr * w)) - ej * rr * w / (z + ej * rr * w) := by
  have hder : HasDerivAt (fun ej ↦ log sM - ej * log (z + ej * rr * w)) _ ej :=
    ((hasDerivAt_id' _).fun_mul (((((hasDerivAt_id' _).mul_const rr).mul_const w).const_add z).log (by positivity))).const_sub (log sM)
  rw [hder.deriv]
  ring

end SelfInterstitialBackPressureOnSilicide
